import Mathlib

/-!
# Series resistance and averaged conductivities at the face between two cells

Heat flows steadily, without sources, through two adjacent cells of thicknesses d1 and d2 and uniform, positive conductivities k1 and k2. Their interface has the resistance b, the temperature jump divided by the heat flux. All resistances are per area. Between the cell centres they add in series to d1/(2·k1) + b + d2/(2·k2).

An averaging rule replaces the two half-cell resistances by the centre distance (d1 + d2)/2 divided by a mean conductivity. Both descriptions keep b, so it cancels in their difference. The effective face conductivity is the centre distance divided by the series resistance, (d1 + d2)/(d1/k1 + 2·b + d2/k2). In the theorems on equal cells, d1 is the common thickness. The theorems are algebraic identities between these expressions.
-/

open Real

namespace SeriesResistanceAndAveragedConductivitiesAt

/-- The sum of the two half-cell resistances, minus the resistance over the centre distance obtained from the thickness-weighted arithmetic mean conductivity (d1·k1 + d2·k2)/(d1 + d2), equals d1·d2·(k1 − k2)²/[2·k1·k2·(d1·k1 + d2·k2)]. -/
theorem series_minus_arithmetic_mean_resistance (k1 k2 d1 d2 : ℝ) (hk1 : 0 < k1) (hk2 : 0 < k2) (hd1 : 0 < d1) (hd2 : 0 < d2) :
    d1 / (2 * k1) + d2 / (2 * k2) - (d1 + d2) ^ 2 / (2 * (d1 * k1 + d2 * k2)) = d1 * d2 * (k1 - k2) ^ 2 / (2 * k1 * k2 * (d1 * k1 + d2 * k2)) := by
  field_simp
  ring

/-- The resistance over the centre distance obtained from the unweighted harmonic mean conductivity 2·k1·k2/(k1 + k2), minus the two half-cell resistances, equals (d1 − d2)·(k1 − k2)/(4·k1·k2). -/
theorem harmonic_mean_minus_series_resistance (k1 k2 d1 d2 : ℝ) (hk1 : 0 < k1) (hk2 : 0 < k2) (hd1 : 0 < d1) (hd2 : 0 < d2) :
    (d1 + d2) * (k1 + k2) / (4 * k1 * k2) - d1 / (2 * k1) - d2 / (2 * k2) = (d1 - d2) * (k1 - k2) / (4 * k1 * k2) := by
  field_simp
  ring

/-- For two cells of equal thickness and zero interface resistance, the effective face conductivity is the harmonic mean of k1 and k2. -/
theorem equal_cells_without_interface_resistance_give_harmonic_mean (k1 k2 d1 : ℝ) (hk1 : 0 < k1) (hk2 : 0 < k2) (hd1 : 0 < d1)
    (hne : d1 / k1 + 2 * 0 + d1 / k2 ≠ 0) :
    (d1 + d1) / (d1 / k1 + 2 * 0 + d1 / k2) = 2 * k1 * k2 / (k1 + k2) := by
  field_simp
  ring

/-- For two cells of equal thickness d1 with a positive interface resistance b, the reciprocal of the effective face conductivity is the reciprocal of the harmonic mean of k1 and k2, plus b/d1. -/
theorem equal_cells_reciprocal_face_conductivity_with_interface_resistance (k1 k2 d1 b : ℝ) (hk1 : 0 < k1) (hk2 : 0 < k2) (hd1 : 0 < d1) (hb : 0 < b) :
    1 / ((d1 + d1) / (d1 / k1 + 2 * b + d1 / k2)) = (k1 + k2) / (2 * k1 * k2) + b / d1 := by
  field_simp
  ring

end SeriesResistanceAndAveragedConductivitiesAt
